import Mathlib

/-!
# Two-photon absorption in silicon: pair density and guided power

A square light pulse in silicon undergoes two-photon absorption; linear absorption is zero. At one point of the material the intensity Js is constant during the pulse, and the power absorbed per unit volume is bs·Js², where bs is the two-photon absorption coefficient. Each event destroys two photons, each of energy es = ħω, and creates one electron–hole pair. The pairs stay where they are created and recombine with constant lifetime ts. None are present before the pulse, and t is the time since its leading edge arrived.

In a silicon waveguide, z is the distance from the entrance and P0 is the input power. With free-carrier absorption neglected, the guided power P loses G·P² per unit length, where G is the two-photon loss coefficient of the guided mode. All quantities are positive.
-/

open Real

namespace TwoPhotonAbsorptionInSiliconPair

/-- The pair density N(t) = bs·Js²·ts/(2·es)·(1 − exp(−t/ts)) has a time derivative equal to the generation rate bs·Js²/(2·es) minus the recombination rate N(t)/ts. -/
theorem pair_density_satisfies_rate_equation (t ts Js bs es : ℝ) (ht : 0 < t) (hts : 0 < ts) (hJs : 0 < Js) (hbs : 0 < bs)
    (hes : 0 < es) :
    deriv (fun t ↦ bs * Js ^ 2 * ts / (2 * es) * (1 - exp ((-t) / ts))) t = bs * Js ^ 2 / (2 * es) - bs * Js ^ 2 / (2 * es) * (1 - exp ((-t) / ts)) := by
  have hder : HasDerivAt (fun t ↦ bs * Js ^ 2 * ts / (2 * es) * (1 - exp ((-t) / ts))) _ t :=
    (((hasDerivAt_id' _).fun_neg.div_const ts).exp.const_sub 1).const_mul (bs * Js ^ 2 * ts / (2 * es))
  rw [hder.deriv]
  field_simp
  ring

/-- The guided power P(z) = P0/(1 + G·P0·z) satisfies the two-photon loss equation dP/dz = −G·P² for z > 0. -/
theorem guided_power_satisfies_two_photon_loss_equation (z P0 G : ℝ) (hz : 0 < z) (hP0 : 0 < P0) (hG : 0 < G) :
    deriv (fun z ↦ P0 / (1 + G * P0 * z)) z = (-G) * (P0 / (1 + G * P0 * z)) ^ 2 := by
  have hder : HasDerivAt (fun z ↦ P0 / (1 + G * P0 * z)) _ z :=
    (hasDerivAt_const _ P0).fun_div (((hasDerivAt_id' _).const_mul (G * P0)).const_add 1) (by positivity)
  rw [hder.deriv]
  field_simp
  ring

end TwoPhotonAbsorptionInSiliconPair
